import Mathlib

/-!
# The α constant of local pseudopotentials: Coulomb poles, pressure and the Goedecker–Teter–Hutter form

Hartree atomic units are used. A periodic crystal has cell volume Om, with Nel valence electrons and total ionic charge Zc per cell. Every Coulomb interaction 1/r is screened to exp(−mu·r)/r, with mu > 0. An ion of valence charge Z and local pseudopotential v(r) has the constant α = ∫(v(r) + Z/r) d³r. Asum is the sum of α over the ions of a cell and contributes E_α = Nel·Asum/Om to the energy per cell. Nel and Asum stay fixed when the volume changes.

The Goedecker–Teter–Hutter (GTH) potential with radius rl is v = −(Z/r)·erf(x/√2) + exp(−x²/2)·(C₁ + C₂x² + C₃x⁴ + C₄x⁶), where x = r/rl. Ks denotes C₁ + 3C₂ + 15C₃ + 105C₄.

The expressions for E_α, the GTH constant and the 1/mu² energy terms are taken as given.
-/

open Real

namespace TheConstantOfLocalPseudopotentialsCoulomb

/-- The 1/mu² terms of the Hartree, electron–ion and ion–ion energies per cell add up to 2π(Nel − Zc)²/(Om·mu²), which is proportional to the square of the net charge of the cell. -/
theorem coulomb_pole_terms_sum_to_net_charge_squared_term (mu Om Nel Zc : ℝ) (hmu : 0 < mu) (hOm : 0 < Om) (hNel : 0 < Nel) (hZc : 0 < Zc) :
    2 * π * Nel ^ 2 / (Om * mu ^ 2) - 4 * π * Nel * Zc / (Om * mu ^ 2) + 2 * π * Zc ^ 2 / (Om * mu ^ 2) = 2 * π * (Nel - Zc) ^ 2 / (Om * mu ^ 2) := by
  ring

/-- For positive Om, Nel and Asum, the pressure −dE_α/dOm of the energy E_α = Nel·Asum/Om equals E_α/Om. -/
theorem alpha_pressure_eq_alpha_energy_div_volume (Om Nel Asum : ℝ) (hOm : 0 < Om) (hNel : 0 < Nel) (hAsum : 0 < Asum) :
    -deriv (fun Om ↦ Nel * Asum / Om) Om = Nel * Asum / Om / Om := by
  have hder : HasDerivAt (fun Om ↦ Nel * Asum / Om) _ Om :=
    (hasDerivAt_const _ (Nel * Asum)).fun_div (hasDerivAt_id' _) (by positivity)
  rw [hder.deriv]
  ring

/-- For positive Z and rl, the GTH constant α = 2π·Z·rl² + (2π)^(3/2)·rl³·Ks equals 2π·Z·rl²·(1 − Ks/K₀), where K₀ = −Z/(√(2π)·rl). -/
theorem gth_alpha_factored_form (rl Z Ks : ℝ) (hrl : 0 < rl) (hZ : 0 < Z) (hne : (-Z) / (√(2 * π) * rl) ≠ 0) :
    2 * π * Z * rl ^ 2 + (√(2 * π)) ^ 3 * rl ^ 3 * Ks = 2 * π * Z * rl ^ 2 * (1 - Ks / ((-Z) / (√(2 * π) * rl))) := by
  grind

end TheConstantOfLocalPseudopotentialsCoulomb
